import Mathlib

/-!
# Capture and emission barriers of an oxide hole trap and the bias slopes of its dwell times

A hole trap in a gate oxide has a neutral and a charged state, with energies Er·x² and d + Er·(x−1)² along a classical lattice coordinate x. Er is the bias-independent relaxation energy; d is the charged minus the neutral minimum energy at the reference bias. Raising the bias by v turns d into d − g·v, where g = γq is lever arm times elementary charge. The barriers B_c and B_e are the crossing's heights above the neutral and charged minima. With th = k_BT, capture and emission times obey 1/t_c = ν·r·exp(−B_c/th) and 1/t_e = ν·exp(−B_e/th); r is the interface hole density divided by the valence band's effective density of states. In the finite differences, w is the bias step. The prefactor ν is constant, except in the slope asymmetry theorem, where w is the bias slope of ln ν.
-/

open Real

namespace CaptureAndEmissionBarriersOfAn

/-- The neutral and the charged energy curves have the same value at x = (Er + d)/(2·Er). -/
theorem parabolas_meet_at_crossing_point (Er d : ℝ) (hEr : 0 < Er) :
    Er * ((Er + d) / (2 * Er)) ^ 2 = d + Er * ((Er + d) / (2 * Er) - 1) ^ 2 := by
  field_simp
  ring

/-- The height of the crossing above the neutral minimum is B_c = (Er + d)²/(4·Er). -/
theorem capture_barrier_formula (Er d : ℝ) (hEr : 0 < Er) :
    Er * ((Er + d) / (2 * Er)) ^ 2 = (Er + d) ^ 2 / (4 * Er) := by
  field_simp
  ring

/-- The height of the crossing above the charged minimum is B_e = (Er − d)²/(4·Er). -/
theorem emission_barrier_formula (Er d : ℝ) (hEr : 0 < Er) :
    Er * ((Er + d) / (2 * Er) - 1) ^ 2 = (Er - d) ^ 2 / (4 * Er) := by
  field_simp
  ring

/-- The capture barrier minus the emission barrier equals the energy difference d. -/
theorem barrier_difference_eq_energy_difference (Er d : ℝ) (hEr : 0 < Er) :
    (Er + d) ^ 2 / (4 * Er) - (Er - d) ^ 2 / (4 * Er) = d := by
  field_simp
  ring

/-- At the reference bias, the derivative of B_c/th = ln(ν·r·t_c) with respect to the bias is −(g/th)·(Er + d)/(2·Er). -/
theorem capture_exponent_bias_slope (Er th g d : ℝ) (hEr : 0 < Er) (hth : 0 < th) (hg : 0 < g) :
    deriv (fun v ↦ (Er + d - g * v) ^ 2 / (4 * Er * th)) 0 = (-(g / th)) * (Er + d) / (2 * Er) := by
  have hder : HasDerivAt (fun v ↦ (Er + d - g * v) ^ 2 / (4 * Er * th)) _ 0 :=
    ((((hasDerivAt_id' _).const_mul g).const_sub (Er + d)).fun_pow 2).div_const (4 * Er * th)
  rw [hder.deriv]
  ring

/-- At the reference bias, the derivative of B_e/th = ln(ν·t_e) with respect to the bias is (g/th)·(Er − d)/(2·Er). -/
theorem emission_exponent_bias_slope (Er th g d : ℝ) (hEr : 0 < Er) (hth : 0 < th) (hg : 0 < g) :
    deriv (fun v ↦ (Er - d + g * v) ^ 2 / (4 * Er * th)) 0 = g / th * (Er - d) / (2 * Er) := by
  have hder : HasDerivAt (fun v ↦ (Er - d + g * v) ^ 2 / (4 * Er * th)) _ 0 :=
    ((((hasDerivAt_id' _).const_mul g).const_add (Er - d)).fun_pow 2).div_const (4 * Er * th)
  rw [hder.deriv]
  ring

/-- The product of the derivatives of the capture and emission barriers with respect to the energy difference d is (d² − Er²)/(4·Er²). -/
theorem product_of_barrier_derivatives (Er d : ℝ) (hEr : 0 < Er) :
    deriv (fun d ↦ (Er + d) ^ 2 / (4 * Er)) d * deriv (fun d ↦ (Er - d) ^ 2 / (4 * Er)) d = (d ^ 2 - Er ^ 2) / (4 * Er ^ 2) := by
  have hder1 : HasDerivAt (fun d ↦ (Er + d) ^ 2 / (4 * Er)) _ d :=
    (((hasDerivAt_id' _).const_add Er).fun_pow 2).div_const (4 * Er)
  have hder2 : HasDerivAt (fun d ↦ (Er - d) ^ 2 / (4 * Er)) _ d :=
    (((hasDerivAt_id' _).const_sub Er).fun_pow 2).div_const (4 * Er)
  rw [hder1.deriv, hder2.deriv]
  ring

/-- The centred difference quotient of B_e/th between the bias offsets −w and w equals its derivative at the reference bias exactly. -/
theorem emission_exponent_centred_difference_eq_slope (Er th g w d : ℝ) (hEr : 0 < Er) (hth : 0 < th) (hg : 0 < g) (hw : 0 < w) :
    ((Er - d + g * w) ^ 2 - (Er - d - g * w) ^ 2) / (4 * Er * th) / (2 * w) = deriv (fun v ↦ (Er - d + g * v) ^ 2 / (4 * Er * th)) 0 := by
  have hder : HasDerivAt (fun v ↦ (Er - d + g * v) ^ 2 / (4 * Er * th)) _ 0 :=
    ((((hasDerivAt_id' _).const_mul g).const_add (Er - d)).fun_pow 2).div_const (4 * Er * th)
  rw [hder.deriv]
  field_simp
  ring

/-- Let ln ν rise with bias at the slope w > 0. At the reference bias, the falling slope of ln(r·t_c) minus the rising slope of ln t_e, divided by g/th, equals d/Er + 2·w/(g/th). -/
theorem slope_asymmetry_with_bias_dependent_prefactor (Er th g w d : ℝ) (hEr : 0 < Er) (hth : 0 < th) (hg : 0 < g) (hw : 0 < w) :
    ((-deriv (fun v ↦ (Er + d - g * v) ^ 2 / (4 * Er * th) - w * v) 0) - deriv (fun v ↦ (Er - d + g * v) ^ 2 / (4 * Er * th) - w * v) 0) / (g / th) = d / Er + 2 * w / (g / th) := by
  have hder1 : HasDerivAt (fun v ↦ (Er + d - g * v) ^ 2 / (4 * Er * th) - w * v) _ 0 :=
    (((((hasDerivAt_id' _).const_mul g).const_sub (Er + d)).fun_pow 2).div_const (4 * Er * th)).fun_sub ((hasDerivAt_id' _).const_mul w)
  have hder2 : HasDerivAt (fun v ↦ (Er - d + g * v) ^ 2 / (4 * Er * th) - w * v) _ 0 :=
    (((((hasDerivAt_id' _).const_mul g).const_add (Er - d)).fun_pow 2).div_const (4 * Er * th)).fun_sub ((hasDerivAt_id' _).const_mul w)
  rw [hder1.deriv, hder2.deriv]
  field_simp
  ring

/-- The second difference of B_e/th over the bias offsets −w, 0 and w is (g·w)²/(2·Er·th). -/
theorem emission_exponent_second_difference (Er th g w d : ℝ) (hEr : 0 < Er) (hth : 0 < th) (hg : 0 < g) (hw : 0 < w) :
    ((Er - d + g * w) ^ 2 + (Er - d - g * w) ^ 2 - 2 * (Er - d) ^ 2) / (4 * Er * th) = (g * w) ^ 2 / (2 * Er * th) := by
  ring

/-- Under a bias offset v, the change of B_c/th is exactly the linear term −(g/th)·(Er + d)/(2·Er)·v plus the quadratic term (g·v)²/(4·Er·th). -/
theorem capture_exponent_change_with_bias (Er th g d v : ℝ) (hEr : 0 < Er) (hth : 0 < th) (hg : 0 < g) :
    ((Er + d - g * v) ^ 2 - (Er + d) ^ 2) / (4 * Er * th) = (-(g / th)) * (Er + d) / (2 * Er) * v + (g * v) ^ 2 / (4 * Er * th) := by
  ring

/-- Under a bias offset v, the change of B_e/th is exactly the linear term (g/th)·(Er − d)/(2·Er)·v plus the quadratic term (g·v)²/(4·Er·th). -/
theorem emission_exponent_change_with_bias (Er th g d v : ℝ) (hEr : 0 < Er) (hth : 0 < th) (hg : 0 < g) :
    ((Er - d + g * v) ^ 2 - (Er - d) ^ 2) / (4 * Er * th) = g / th * (Er - d) / (2 * Er) * v + (g * v) ^ 2 / (4 * Er * th) := by
  ring

end CaptureAndEmissionBarriersOfAn
